import Mathlib

/-!
# Algebraic steps toward a lower bound on the zero-temperature upper critical field of a dirty two-band superconductor

A dirty two-band superconducting film in a perpendicular field obeys the linearized Usadel equations, with weak coupling, no interband impurity scattering and no Zeeman energy. The intraband coupling constants p11, p22 and the interband ones p12, p21 are positive. The model also requires a positive determinant sw = p11·p22 − p12·p21, although the identities need only sw ≠ 0.

Leta = ln(D₂/D₁), where D₁ and D₂ are the bands' in-plane diffusivities. Further, s0 = √((p11−p22)² + 4·p12·p21), c0 = 2·sw/s0 and c1 = 1 + (p11−p22)/s0.

For sw > 0, the zero-temperature upper critical field is proportional to exp(G/2)/√(D₁D₂), where G = √R − s0/sw and R = Leta² + 2·(p11−p22)·Leta/sw + s0²/sw². Replacing √R by the smaller quantity −Leta − (p11−p22)/sw then bounds this field from below. The theorems are two algebraic steps toward that bound.
-/

open Real

namespace AlgebraicStepsTowardALowerBound

/-- For positive coupling constants with nonzero determinant sw, the radicand R equals the square of Leta + (p11−p22)/sw plus the interband term 4·p12·p21/sw². -/
theorem radicand_eq_square_plus_interband_term (p11 p22 p12 p21 Leta s0 sw : ℝ) (hp11 : 0 < p11) (hp22 : 0 < p22) (hp12 : 0 < p12)
    (hp21 : 0 < p21) (hne : sw ≠ 0) (hne1 : sw ^ 2 ≠ 0)
    (es0 : s0 = √((p11 - p22) ^ 2 + 4 * p12 * p21)) (esw : sw = p11 * p22 - p12 * p21) :
    Leta ^ 2 + 2 * (p11 - p22) * Leta / sw + s0 ^ 2 / sw ^ 2 = (Leta + (p11 - p22) / sw) ^ 2 + 4 * p12 * p21 / sw ^ 2 := by
  subst esw es0
  field_simp
  rw [Real.sq_sqrt (by positivity)]
  ring

/-- For positive coupling constants and nonzero s0, sw and c0, the expression (√R − s0/sw)/2 with √R replaced by −Leta − (p11−p22)/sw equals −Leta/2 − c1/c0. -/
theorem half_exponent_with_root_replaced_eq (p11 p22 p12 p21 Leta s0 sw c0 c1 : ℝ) (hp11 : 0 < p11) (hp22 : 0 < p22) (hp12 : 0 < p12)
    (hp21 : 0 < p21) (hne : s0 ≠ 0) (hne1 : sw ≠ 0) (hne2 : c0 ≠ 0)
    (es0 : s0 = √((p11 - p22) ^ 2 + 4 * p12 * p21)) (esw : sw = p11 * p22 - p12 * p21)
    (ec0 : c0 = 2 * sw / s0) (ec1 : c1 = 1 + (p11 - p22) / s0) :
    ((-Leta) - (p11 - p22) / sw - s0 / sw) / 2 = (-Leta) / 2 - c1 / c0 := by
  subst ec1 ec0 esw es0
  field_simp
  ring

end AlgebraicStepsTowardALowerBound
